import Mathlib

/-!
# Breakthrough of dilute ClF₃ in a tube with a saturable wall

Dilute ClF₃ at number density cc enters a fresh, ClF₃-free tube of inner diameter d from time t = 0. The gas speed u is constant, and x is the distance from the inlet. Concentration is uniform over each cross-section, and axial diffusion is neglected. The wall irreversibly consumes up to G molecules per area.

With ClF₃ density c, consumed molecules per wall area q and uptake velocity k, the model rate law is ∂q/∂t = kc(1−q/G). The gas balance is ∂c/∂t + u·∂c/∂x = −(4/d)·∂q/∂t.

Cg = c/cc is the relative density, and Sv = 1−q/G is the unused wall fraction. X = 4kx/(ud) is the scaled distance, and T = (k·cc/G)(t−x/u) is the scaled time since the first feed gas reached x. The solution checked below is Cg = exp(T)/D and Sv = exp(X)/D, where D = exp(T)+exp(X)−1.
-/

open Real

namespace BreakthroughOfDiluteClfInA

/-- For positive X and T, the profiles Cg = exp(T)/D and Sv = exp(X)/D satisfy the scaled gas balance ∂Cg/∂X = −Cg·Sv at fixed T. -/
theorem density_profile_satisfies_gas_balance (X T Cg Sv : ℝ) (hX : 0 < X) (hT : 0 < T) (hne : exp T + exp X - 1 ≠ 0)
    (eCg : Cg = exp T / (exp T + exp X - 1)) (eSv : Sv = exp X / (exp T + exp X - 1)) :
    deriv (fun X ↦ exp T / (exp T + exp X - 1)) X = (-Cg) * Sv := by
  subst eSv eCg
  have hder : HasDerivAt (fun X ↦ exp T / (exp T + exp X - 1)) _ X :=
    (hasDerivAt_const _ (exp T)).fun_div (((hasDerivAt_id' _).exp.const_add (exp T)).sub_const 1) hne
  rw [hder.deriv]
  field_simp
  ring

/-- For positive X and T, the profiles Cg = exp(T)/D and Sv = exp(X)/D satisfy the scaled rate law ∂Sv/∂T = −Cg·Sv at fixed X. -/
theorem unused_wall_fraction_satisfies_rate_law (X T Cg Sv : ℝ) (hX : 0 < X) (hT : 0 < T) (hne : exp T + exp X - 1 ≠ 0)
    (eCg : Cg = exp T / (exp T + exp X - 1)) (eSv : Sv = exp X / (exp T + exp X - 1)) :
    deriv (fun T ↦ exp X / (exp T + exp X - 1)) T = (-Cg) * Sv := by
  subst eSv eCg
  have hder : HasDerivAt (fun T ↦ exp X / (exp T + exp X - 1)) _ T :=
    (hasDerivAt_const _ (exp X)).fun_div (((hasDerivAt_id' _).exp.add_const (exp X)).sub_const 1) hne
  rw [hder.deriv]
  field_simp
  ring

/-- At the inlet, X = 0, the relative ClF₃ density exp(T)/D equals 1 for every T > 0. -/
theorem inlet_density_equals_feed_density (T : ℝ) (hT : 0 < T) (hne : exp T + exp 0 - 1 ≠ 0) :
    exp T / (exp T + exp 0 - 1) = 1 := by
  norm_num

/-- When the first feed gas arrives, at T = 0, the unused wall fraction exp(X)/D equals 1 for every X > 0. -/
theorem wall_unused_when_first_gas_arrives (X : ℝ) (hX : 0 < X) (hne : exp 0 + exp X - 1 ≠ 0) :
    exp X / (exp 0 + exp X - 1) = 1 := by
  norm_num

/-- For the logistic profile 1/(1 + exp(X − T)), written in x and t, a point of constant level moves at speed u/(1 + 4G/(d·cc)). This speed is minus the profile's t-derivative divided by its x-derivative, which is assumed nonzero. -/
theorem logistic_front_speed (x t u d k cc G : ℝ) (hx : 0 < x) (ht : 0 < t) (hu : 0 < u) (hd : 0 < d) (hk : 0 < k)
    (hcc : 0 < cc) (hG : 0 < G)
    (hne : deriv (fun x ↦ 1 / (1 + exp (4 * k * x / (u * d) - k * cc * (t - x / u) / G))) x ≠ 0) :
    (-deriv (fun t ↦ 1 / (1 + exp (4 * k * x / (u * d) - k * cc * (t - x / u) / G))) t) / deriv (fun x ↦ 1 / (1 + exp (4 * k * x / (u * d) - k * cc * (t - x / u) / G))) x = u / (1 + 4 * G / (d * cc)) := by
  have hder1 : HasDerivAt (fun t ↦ 1 / (1 + exp (4 * k * x / (u * d) - k * cc * (t - x / u) / G))) _ t :=
    (hasDerivAt_const _ 1).fun_div ((((((hasDerivAt_id' _).sub_const (x / u)).const_mul (k * cc)).div_const G).const_sub (4 * k * x / (u * d))).exp.const_add 1) (by positivity)
  have hder2 : HasDerivAt (fun x ↦ 1 / (1 + exp (4 * k * x / (u * d) - k * cc * (t - x / u) / G))) _ x :=
    (hasDerivAt_const _ 1).fun_div (((((hasDerivAt_id' _).const_mul (4 * k)).div_const (u * d)).fun_sub (((((hasDerivAt_id' _).div_const u).const_sub t).const_mul (k * cc)).div_const G)).exp.const_add 1) (by positivity)
  rw [hder1.deriv, hder2.deriv]
  field_simp
  ring

end BreakthroughOfDiluteClfInA
